import Mathlib

/-!
# Amplitudes of the singlet states in a three-level model of a defect pair

Two electrons occupy equivalent orbitals a, b and a central orbital c. The even singlets are N (neutral, energy 0), I (ionic, energy Us) and X (both electrons in c, energy Ds). In the basis (N, I, X) the Hamiltonian has rows (0, ts, vs), (ts, Us, ws), (vs, ws, Ds). The coupling ts is twice the element between a neutral and an ionic determinant; vs and ws are √2 times the elements linking X to a neutral and an ionic determinant, respectively. For a trial energy Es, the state N + xf·I + yf·X has the amplitudes

xf = (vs·ws − ts·(Ds − Es))/Del,
yf = (ts·ws − vs·(Us − Es))/Del,

where Del = (Us − Es)(Ds − Es) − ws². The theorems assume Del ≠ 0 and that ts, vs, ws, Us, Ds and Es are positive.
-/

open Real

namespace AmplitudesOfTheSingletStatesIn

/-- For positive couplings and energies, including Es, and Del ≠ 0, the amplitudes xf and yf satisfy the row of the eigenvalue equation belonging to the ionic state I: ts + Us·xf + ws·yf = Es·xf. -/
theorem amplitudes_satisfy_ionic_row (ts vs ws Us Ds Es Del xf yf : ℝ) (hts : 0 < ts) (hvs : 0 < vs) (hws : 0 < ws)
    (hUs : 0 < Us) (hDs : 0 < Ds) (hEs : 0 < Es) (hne : Del ≠ 0)
    (eDel : Del = (Us - Es) * (Ds - Es) - ws ^ 2)
    (exf : xf = (vs * ws - ts * (Ds - Es)) / Del)
    (eyf : yf = (ts * ws - vs * (Us - Es)) / Del) :
    ts + Us * xf + ws * yf = Es * xf := by
  subst eyf exf eDel
  grind

/-- For positive couplings and energies, including Es, and Del ≠ 0, the amplitudes xf and yf satisfy the row of the eigenvalue equation belonging to the state X with both electrons in the central orbital: vs + ws·xf + Ds·yf = Es·yf. -/
theorem amplitudes_satisfy_central_orbital_row (ts vs ws Us Ds Es Del xf yf : ℝ) (hts : 0 < ts) (hvs : 0 < vs) (hws : 0 < ws)
    (hUs : 0 < Us) (hDs : 0 < Ds) (hEs : 0 < Es) (hne : Del ≠ 0)
    (eDel : Del = (Us - Es) * (Ds - Es) - ws ^ 2)
    (exf : xf = (vs * ws - ts * (Ds - Es)) / Del)
    (eyf : yf = (ts * ws - vs * (Us - Es)) / Del) :
    vs + ws * xf + Ds * yf = Es * yf := by
  subst eyf exf eDel
  grind

end AmplitudesOfTheSingletStatesIn
